import Mathlib

/-!
# Surface tension of a spherical droplet: dividing sphere and curvature

A one-component spherical droplet is in equilibrium with its vapour. p is the pressure of bulk liquid minus that of bulk vapour at the same temperature and chemical potential. gr is the tension assigned to a dividing sphere of radius r, with the droplet unchanged; rs is the radius at which this tension is smallest (surface of tension). There the tension is γ, and Laplace's equation p = 2γ/rs holds.

From droplet to droplet at fixed temperature, γ varies with rs. d is the equimolar radius minus rs, As = 1 + d/rs + d²/(3rs²) is the spherical-shell factor, ys = 2·d·As/rs, and slope is d ln γ/d ln rs. Near the planar limit, k = 1/rs is the curvature and d is modelled as d1 + b·k. The lengths d and d1 and the coefficient b are taken as positive.
-/

open Real

namespace SurfaceTensionOfASphericalDroplet

/-- The tension at a dividing sphere of radius r is p·rs/2, the tension at the surface of tension, times the factor (rs/r)²/3 + 2r/(3rs). -/
theorem tension_at_arbitrary_dividing_sphere (r rs p gr : ℝ) (hr : 0 < r) (hrs : 0 < rs) (hp : 0 < p)
    (egr : gr = 2 * π * rs ^ 3 * p / 3 / (4 * π * r ^ 2) + r * p / 3) :
    gr = p * rs / 2 * ((rs / r) ^ 2 / 3 + 2 * r / (3 * rs)) := by
  subst egr
  field_simp
  ring

/-- The logarithmic slope ys/(1 + ys) satisfies dγ/drs = −d·As·d(2γ/rs)/drs, written here after division by γ. -/
theorem log_slope_satisfies_adsorption_laplace_relation (rs d As ys slope : ℝ) (hrs : 0 < rs) (hd : 0 < d)
    (eAs : As = 1 + d / rs + d ^ 2 / (3 * rs ^ 2)) (eys : ys = 2 * d * As / rs)
    (eslope : slope = ys / (1 + ys)) :
    slope / rs = (-d) * As * (2 * slope / rs ^ 2 - 2 / rs ^ 2) := by
  subst eslope eys eAs
  field_simp
  ring

/-- The expression for −d ln γ/dk takes the value 2·d1 at zero curvature. -/
theorem neg_log_tension_curvature_derivative_at_planar_limit (d1 b : ℝ) (hd1 : 0 < d1) (hb : 0 < b)
    (hne : 1 + 2 * (d1 + b * 0) * (1 + (d1 + b * 0) * 0 + (d1 + b * 0) ^ 2 * 0 ^ 2 / 3) * 0 ≠ 0) :
    2 * (d1 + b * 0) * (1 + (d1 + b * 0) * 0 + (d1 + b * 0) ^ 2 * 0 ^ 2 / 3) / (1 + 2 * (d1 + b * 0) * (1 + (d1 + b * 0) * 0 + (d1 + b * 0) ^ 2 * 0 ^ 2 / 3) * 0) = 2 * d1 := by
  ring

/-- The derivative with respect to k of the expression for −d ln γ/dk is 2(b − d1²) at zero curvature. -/
theorem deriv_neg_log_tension_curvature_derivative_at_planar_limit (d1 b : ℝ) (hd1 : 0 < d1) (hb : 0 < b)
    (hne : 1 + 2 * (d1 + b * 0) * (1 + (d1 + b * 0) * 0 + (d1 + b * 0) ^ 2 * 0 ^ 2 / 3) * 0 ≠ 0) :
    deriv (fun k ↦ 2 * (d1 + b * k) * (1 + (d1 + b * k) * k + (d1 + b * k) ^ 2 * k ^ 2 / 3) / (1 + 2 * (d1 + b * k) * (1 + (d1 + b * k) * k + (d1 + b * k) ^ 2 * k ^ 2 / 3) * k)) 0 = 2 * (b - d1 ^ 2) := by
  have hder : HasDerivAt (fun k ↦ 2 * (d1 + b * k) * (1 + (d1 + b * k) * k + (d1 + b * k) ^ 2 * k ^ 2 / 3) / (1 + 2 * (d1 + b * k) * (1 + (d1 + b * k) * k + (d1 + b * k) ^ 2 * k ^ 2 / 3) * k)) _ 0 :=
    (((((hasDerivAt_id' _).const_mul b).const_add d1).const_mul 2).fun_mul ((((((hasDerivAt_id' _).const_mul b).const_add d1).fun_mul (hasDerivAt_id' _)).const_add 1).fun_add ((((((hasDerivAt_id' _).const_mul b).const_add d1).fun_pow 2).fun_mul ((hasDerivAt_id' _).fun_pow 2)).div_const 3))).fun_div (((((((hasDerivAt_id' _).const_mul b).const_add d1).const_mul 2).fun_mul ((((((hasDerivAt_id' _).const_mul b).const_add d1).fun_mul (hasDerivAt_id' _)).const_add 1).fun_add ((((((hasDerivAt_id' _).const_mul b).const_add d1).fun_pow 2).fun_mul ((hasDerivAt_id' _).fun_pow 2)).div_const 3))).fun_mul (hasDerivAt_id' _)).const_add 1) (by positivity)
  rw [hder.deriv]
  ring

end SurfaceTensionOfASphericalDroplet
